import Mathlib

/-!
# Ortho–para self-conversion and boil-off of liquid hydrogen

Well-mixed liquid H₂ boils at constant pressure and temperature in an adiabatic vessel. Vapour has the liquid's composition and is vented at once. Ortho hydrogen converts to para by a one-way second-order law, at the rate k·n·x², where n is the amount of liquid, x its ortho mole fraction and k a constant. Each mole converted releases the heat q; the molar latent heat is L. Both are constant.

In the theorems, t is the time, kk is k, a is the initial ortho fraction, and r is q/L; all are positive. The ortho fraction at time t is xt = a/(1 + kk·a·t). The remaining fraction n/n₀ of the initial amount of liquid n₀ is nt = exp(−r·(a − xt)). The theorems take these two expressions as given and check them against the rate law and the balances. All derivatives are with respect to t.
-/

open Real

namespace OrthoParaSelfConversionAndBoil

/-- The ortho fraction xt = a/(1 + kk·a·t) has the time derivative −kk·xt². -/
theorem ortho_fraction_obeys_second_order_law (kk t a xt : ℝ) (hkk : 0 < kk) (ht : 0 < t) (ha : 0 < a)
    (ext : xt = a / (1 + kk * a * t)) :
    deriv (fun t ↦ a / (1 + kk * a * t)) t = (-kk) * xt ^ 2 := by
  subst ext
  have hder : HasDerivAt (fun t ↦ a / (1 + kk * a * t)) _ t :=
    (hasDerivAt_const _ a).fun_div (((hasDerivAt_id' _).const_mul (kk * a)).const_add 1) (by positivity)
  rw [hder.deriv]
  field_simp
  ring

/-- By time t, the ortho fraction has fallen from its initial value by a − xt = kk·a²·t/(1 + kk·a·t). -/
theorem drop_in_ortho_fraction (kk t a xt : ℝ) (hkk : 0 < kk) (ht : 0 < t) (ha : 0 < a)
    (ext : xt = a / (1 + kk * a * t)) :
    a - xt = kk * a ^ 2 * t / (1 + kk * a * t) := by
  subst ext
  field_simp
  ring

/-- The remaining liquid fraction nt = exp(−r·(a − xt)) has the time derivative −r·kk·nt·xt²: liquid boils off at r = q/L times the conversion rate. -/
theorem liquid_fraction_obeys_heat_balance (r kk t a xt nt : ℝ) (hr : 0 < r) (hkk : 0 < kk) (ht : 0 < t) (ha : 0 < a)
    (ext : xt = a / (1 + kk * a * t)) (ent : nt = exp ((-r) * (a - xt))) :
    deriv (fun t ↦ exp ((-r) * (a - a / (1 + kk * a * t)))) t = (-r) * kk * nt * xt ^ 2 := by
  subst ent ext
  have hder : HasDerivAt (fun t ↦ exp ((-r) * (a - a / (1 + kk * a * t)))) _ t :=
    ((((hasDerivAt_const _ a).fun_div (((hasDerivAt_id' _).const_mul (kk * a)).const_add 1) (by positivity)).const_sub a).const_mul (-r)).exp
  rw [hder.deriv]
  field_simp
  ring

/-- The amount nt·xt of ortho hydrogen in the liquid, per initial mole of liquid, has a time derivative equal to the conversion term −kk·nt·xt² plus the venting term xt·d(nt)/dt. -/
theorem ortho_amount_obeys_conversion_and_venting_balance (r kk t a xt nt : ℝ) (hr : 0 < r) (hkk : 0 < kk) (ht : 0 < t) (ha : 0 < a)
    (ext : xt = a / (1 + kk * a * t)) (ent : nt = exp ((-r) * (a - xt))) :
    deriv (fun t ↦ exp ((-r) * (a - a / (1 + kk * a * t))) * (a / (1 + kk * a * t))) t = (-kk) * nt * xt ^ 2 + xt * deriv (fun t ↦ exp ((-r) * (a - a / (1 + kk * a * t)))) t := by
  subst ent ext
  have hder1 : HasDerivAt (fun t ↦ exp ((-r) * (a - a / (1 + kk * a * t))) * (a / (1 + kk * a * t))) _ t :=
    ((((hasDerivAt_const _ a).fun_div (((hasDerivAt_id' _).const_mul (kk * a)).const_add 1) (by positivity)).const_sub a).const_mul (-r)).exp.fun_mul ((hasDerivAt_const _ a).fun_div (((hasDerivAt_id' _).const_mul (kk * a)).const_add 1) (by positivity))
  have hder2 : HasDerivAt (fun t ↦ exp ((-r) * (a - a / (1 + kk * a * t)))) _ t :=
    ((((hasDerivAt_const _ a).fun_div (((hasDerivAt_id' _).const_mul (kk * a)).const_add 1) (by positivity)).const_sub a).const_mul (-r)).exp
  rw [hder1.deriv, hder2.deriv]
  field_simp
  ring

/-- With the ortho fraction x = a/(1 + kk·a·t), the para-to-ortho ratio (1 − x)/x has the constant time derivative kk. -/
theorem para_to_ortho_ratio_grows_at_constant_rate (kk t a : ℝ) (hkk : 0 < kk) (ht : 0 < t) (ha : 0 < a) :
    deriv (fun t ↦ (1 - a / (1 + kk * a * t)) / (a / (1 + kk * a * t))) t = kk := by
  have hder : HasDerivAt (fun t ↦ (1 - a / (1 + kk * a * t)) / (a / (1 + kk * a * t))) _ t :=
    (((hasDerivAt_const _ a).fun_div (((hasDerivAt_id' _).const_mul (kk * a)).const_add 1) (by positivity)).const_sub 1).fun_div ((hasDerivAt_const _ a).fun_div (((hasDerivAt_id' _).const_mul (kk * a)).const_add 1) (by positivity)) (by positivity)
  rw [hder.deriv]
  field_simp
  ring

end OrthoParaSelfConversionAndBoil
